import Mathlib

/-!
# Growth of SiO₂ and Si₂N₂O layers on oxidizing Si₃N₄

Planar Si₃N₄ oxidizes to outer SiO₂ (thickness x, molar volume Va) over Si₂N₂O (thickness y, molar volume Vb). The O₂ pressure is fixed: p₀ outside, pₘ between the layers, zero at the nitride. With constant outer and inner permeabilities P₁, P₂, let g = P₁(p₀−pₘ) and k = P₂pₘ/g; the quasi-steady O₂ fluxes are j1 = g/x and j2 = k·g/y. The inner interface consumes j2 (4Si₃N₄ + 3O₂ → 6Si₂N₂O + 2N₂), the middle one j1−j2 (2Si₂N₂O + 3O₂ → 4SiO₂ + 2N₂), giving the assumed rates d1 = dx/dt and d2 = dy/dt. Also, al = (4/3)·Va·g and om = Vb/(2·Va).

In a generalization, outer and inner layers on an oxygen-free substrate bind n1, n2 moles of O₂ and occupy volumes v1, v2 per mole of Si; e1, e2 are their growth rates, and z = y/x.
-/

open Real

namespace GrowthOfSioAndSiN

/-- The rate at which O₂ is bound in the two layers, one mole per mole of SiO₂ and half a mole per mole of Si₂N₂O, equals the flux j1 through the outer layer. -/
theorem oxygen_bound_in_layers_equals_incoming_flux (x y g k Va Vb j1 j2 d1 d2 : ℝ) (hx : 0 < x) (hy : 0 < y) (hg : 0 < g) (hk : 0 < k)
    (hVa : 0 < Va) (hVb : 0 < Vb) (ej1 : j1 = g / x) (ej2 : j2 = k * g / y)
    (ed1 : d1 = 4 / 3 * Va * (j1 - j2)) (ed2 : d2 = Vb * (2 * j2 - 2 / 3 * (j1 - j2))) :
    d1 / Va + d2 / (2 * Vb) = j1 := by
  subst ed2 ed1 ej2 ej1
  field_simp
  ring

/-- In terms of the two thicknesses, the SiO₂ thickness changes at the rate al·(1/x − k/y). -/
theorem oxide_growth_rate (x y g k Va al j1 j2 d1 : ℝ) (hx : 0 < x) (hy : 0 < y) (hg : 0 < g) (hk : 0 < k)
    (hVa : 0 < Va) (eal : al = 4 / 3 * Va * g) (ej1 : j1 = g / x) (ej2 : j2 = k * g / y)
    (ed1 : d1 = 4 / 3 * Va * (j1 - j2)) :
    d1 = al * (1 / x - k / y) := by
  subst ed1 ej2 ej1 eal
  ring

/-- In terms of the two thicknesses, the Si₂N₂O thickness changes at the rate al·om·(4k/y − 1/x). -/
theorem oxynitride_growth_rate (x y g k Va Vb al j1 j2 d2 om : ℝ) (hx : 0 < x) (hy : 0 < y) (hg : 0 < g) (hk : 0 < k)
    (hVa : 0 < Va) (hVb : 0 < Vb) (eal : al = 4 / 3 * Va * g) (ej1 : j1 = g / x)
    (ej2 : j2 = k * g / y) (ed2 : d2 = Vb * (2 * j2 - 2 / 3 * (j1 - j2)))
    (eom : om = Vb / (2 * Va)) :
    d2 = al * om * (4 * k / y - 1 / x) := by
  subst eom ed2 ej2 ej1 eal
  field_simp
  ring

/-- The rate of change of the thickness ratio r = y/x, formed from d1 and d2 by the chain rule, equals −al·f(r)/(r·x²). Here f(r) = r² + (om − k)·r − 4·om·k, with om = Vb/(2·Va). -/
theorem thickness_ratio_rate_of_change (x y g k Va Vb al j1 j2 d1 d2 : ℝ) (hx : 0 < x) (hy : 0 < y) (hg : 0 < g) (hk : 0 < k)
    (hVa : 0 < Va) (hVb : 0 < Vb) (eal : al = 4 / 3 * Va * g) (ej1 : j1 = g / x)
    (ej2 : j2 = k * g / y) (ed1 : d1 = 4 / 3 * Va * (j1 - j2))
    (ed2 : d2 = Vb * (2 * j2 - 2 / 3 * (j1 - j2))) :
    deriv (fun x ↦ y / x) x * d1 + deriv (fun y ↦ y / x) y * d2 = (-al) * ((y / x) ^ 2 + (Vb / (2 * Va) - k) * (y / x) - 4 * (Vb / (2 * Va)) * k) / (y / x * x ^ 2) := by
  subst ed2 ed1 ej2 ej1 eal
  have hder1 : HasDerivAt (fun x ↦ y / x) _ x :=
    (hasDerivAt_const _ y).fun_div (hasDerivAt_id' _) (by positivity)
  have hder2 : HasDerivAt (fun y ↦ y / x) _ y :=
    (hasDerivAt_id' _).div_const x
  rw [hder1.deriv, hder2.deriv]
  field_simp
  ring

/-- At the thickness ratio r = k, the quadratic f(r) = r² + (om − k)·r − 4·om·k takes the value −3·om·k. -/
theorem ratio_quadratic_at_k (k Va Vb om : ℝ) (hk : 0 < k) (hVa : 0 < Va) (hVb : 0 < Vb) (eom : om = Vb / (2 * Va)) :
    k ^ 2 + (Vb / (2 * Va) - k) * k - 4 * (Vb / (2 * Va)) * k = (-3) * om * k := by
  subst eom
  ring

/-- At the thickness ratio r = 4k, the quadratic f(r) = r² + (om − k)·r − 4·om·k takes the value 12k². -/
theorem ratio_quadratic_at_four_k (k Va Vb : ℝ) (hk : 0 < k) (hVa : 0 < Va) (hVb : 0 < Vb) :
    (4 * k) ^ 2 + (Vb / (2 * Va) - k) * (4 * k) - 4 * (Vb / (2 * Va)) * k = 12 * k ^ 2 := by
  ring

/-- For two layers with different oxygen contents n1 and n2, the general growth rates e1 and e2 bind O₂ at a total rate equal to the flux j1 through the outer layer. -/
theorem general_two_layer_oxygen_balance (x y g k n1 n2 v1 v2 j1 j2 e1 e2 : ℝ) (hx : 0 < x) (hy : 0 < y) (hg : 0 < g) (hk : 0 < k)
    (hn1 : 0 < n1) (hn2 : 0 < n2) (hv1 : 0 < v1) (hv2 : 0 < v2) (hne : n1 - n2 ≠ 0)
    (ej1 : j1 = g / x) (ej2 : j2 = k * g / y) (ee1 : e1 = v1 * (j1 - j2) / (n1 - n2))
    (ee2 : e2 = v2 * (j2 / n2 - (j1 - j2) / (n1 - n2))) :
    n1 * e1 / v1 + n2 * e2 / v2 = j1 := by
  subst ee2 ee1 ej2 ej1
  field_simp
  ring

/-- With the general growth rates e1 and e2 taken at y = z·x, the departure from growth at constant ratio, z·e1 − e2, multiplied by (n1 − n2)·z·x/(v1·g), equals z² + (v2/v1 − k)·z − (n1/n2)·(v2/v1)·k. -/
theorem general_constant_ratio_defect_is_quadratic (x g k z n1 n2 v1 v2 : ℝ) (hx : 0 < x) (hg : 0 < g) (hk : 0 < k) (hz : 0 < z)
    (hn1 : 0 < n1) (hn2 : 0 < n2) (hv1 : 0 < v1) (hv2 : 0 < v2) (hne : n1 - n2 ≠ 0) :
    (z * (v1 * (g / x - k * g / (z * x)) / (n1 - n2)) - v2 * (k * g / (z * x) / n2 - (g / x - k * g / (z * x)) / (n1 - n2))) * (n1 - n2) * z * x / (v1 * g) = z ^ 2 + (v2 / v1 - k) * z - n1 / n2 * (v2 / v1) * k := by
  field_simp
  ring

/-- For n1 = 1, n2 = 1/4 and v1 = Va, the general growth rate of the outer layer equals the SiO₂ growth rate d1. -/
theorem general_outer_rate_gives_oxide_rate (x y g k Va j1 j2 d1 : ℝ) (hx : 0 < x) (hy : 0 < y) (hg : 0 < g) (hk : 0 < k)
    (hVa : 0 < Va) (ej1 : j1 = g / x) (ej2 : j2 = k * g / y)
    (ed1 : d1 = 4 / 3 * Va * (j1 - j2)) :
    Va * (g / x - k * g / y) / (1 - 1 / 4) = d1 := by
  subst ed1 ej2 ej1
  ring

/-- For n1 = 1, n2 = 1/4 and v2 = Vb/2, the general growth rate of the inner layer equals the Si₂N₂O growth rate d2. -/
theorem general_inner_rate_gives_oxynitride_rate (x y g k Vb j1 j2 d2 : ℝ) (hx : 0 < x) (hy : 0 < y) (hg : 0 < g) (hk : 0 < k)
    (hVb : 0 < Vb) (ej1 : j1 = g / x) (ej2 : j2 = k * g / y)
    (ed2 : d2 = Vb * (2 * j2 - 2 / 3 * (j1 - j2))) :
    Vb / 2 * (k * g / y / (1 / 4) - (g / x - k * g / y) / (1 - 1 / 4)) = d2 := by
  subst ed2 ej2 ej1
  ring

end GrowthOfSioAndSiN
